import Mathlib

/-!
# Temperature fluctuations and Arrhenius ageing: profile averages and the second-order penalty

Damage accumulates without recovery at the rate r(θ) = r₀·exp(−E/kθ), where θ is the instantaneous temperature, E the activation energy and k the Boltzmann constant. The temperature is periodic with mean T and standard deviation s, and ⟨·⟩ is the average over a period. The ageing penalty is A = ⟨r⟩/r(T), whose second-order Taylor term is (s²/2)·r″(T)/r(T).

In the theorems, w is the mean temperature T, d is the relative fluctuation s/T, and x is E/kT. Thus d·w is s and x·w is E/k.

Two profiles are considered. The symmetric one spends half of each period at T + s and half at T − s, with 0 < d < 1. The skewed one spends 1/10 of the period at T + 3s and 9/10 at T − s/3. The relative temperature deviation is u = (θ − T)/T.
-/

open Real

namespace TemperatureFluctuationsAndArrheniusAgeingProfile

/-- For the symmetric profile, with levels w(1 + d) and w(1 − d), the mean inverse temperature ⟨1/θ⟩ equals 1/(w(1 − d²)). -/
theorem symmetric_profile_mean_inverse_temperature (w d : ℝ) (hw : 0 < w) (hd : 0 < d) (hne : w * (1 - d) ≠ 0) (hne1 : w * (1 - d ^ 2) ≠ 0) :
    (1 / (w * (1 + d)) + 1 / (w * (1 - d))) / 2 = 1 / (w * (1 - d ^ 2)) := by
  grind

/-- The second-order term of the penalty, (s²/2)·[(E/kT²)² − 2E/kT³], equals x(x − 2)d²/2. -/
theorem second_order_penalty_term_dimensionless_form (x w d : ℝ) (hx : 0 < x) (hw : 0 < w) (hd : 0 < d) :
    (d * w) ^ 2 / 2 * ((x * w / w ^ 2) ^ 2 - 2 * x * w / w ^ 3) = x * (x - 2) * d ^ 2 / 2 := by
  field_simp

/-- For the skewed profile, the average of θ/T is 1, so its mean temperature is T. -/
theorem skewed_profile_mean_temperature_ratio_eq_one (d : ℝ) (hd : 0 < d) :
    1 / 10 * (1 + 3 * d) + 9 / 10 * (1 - d / 3) = 1 := by
  ring

/-- For the skewed profile, where u is 3d for 1/10 of the period and −d/3 for 9/10, the mean square relative deviation ⟨u²⟩ equals d². -/
theorem skewed_profile_relative_variance (d : ℝ) (hd : 0 < d) :
    1 / 10 * (3 * d) ^ 2 + 9 / 10 * ((-d) / 3) ^ 2 = d ^ 2 := by
  ring

/-- For the skewed profile, the third moment of the relative deviation, ⟨u³⟩, equals 8d³/3. -/
theorem skewed_profile_relative_third_moment (d : ℝ) (hd : 0 < d) :
    1 / 10 * (3 * d) ^ 3 + 9 / 10 * ((-d) / 3) ^ 3 = 8 * d ^ 3 / 3 := by
  ring

end TemperatureFluctuationsAndArrheniusAgeingProfile
